import Mathlib

/-!
# Magnetic hyperfine interaction of one electron: the angular factor for j = l ± 1/2

A nonrelativistic electron with orbital quantum number l ≥ 1, outside closed shells, interacts with a point nuclear dipole of spin I. Its orbital, spin and total angular momenta are L, S and J, in units of ħ. The orbital and spin-dipolar hyperfine energy is proportional to I·N, where within fixed l

N = L + xi1 {lam S − (3/2)[L(L·S) + (L·S)L]},

with lam = l(l+1) and the spin-dipolar coefficient xi1 = 2/((2l−1)(2l+3)). In a level j, this interaction contributes to the hyperfine dipole constant in proportion to ⟨N·J⟩/(j(j+1)). Writing x = ⟨L·S⟩, one has ⟨L·J⟩ = lam + x and ⟨S·J⟩ = x + 3/4, so

⟨N·J⟩ = lam + x + xi1 [lam (x + 3/4) − 3(lam + x)x].

Taking this expression as given, the theorems simplify it algebraically for x = xp = l/2 (j = l+1/2) and x = xm = −(l+1)/2 (j = l−1/2).
-/

open Real

namespace MagneticHyperfineInteractionOfOneElectron

/-- For the one-electron level j = l + 1/2, where ⟨L·S⟩ = l/2, the expression for ⟨N·J⟩, orbital and spin-dipolar parts together, equals l(l+1). -/
theorem hyperfine_numerator_for_j_eq_l_plus_half (l lam xi1 xp : ℝ) (hl : 0 < l) (hne : (2 * l - 1) * (2 * l + 3) ≠ 0)
    (elam : lam = l * (l + 1)) (exi1 : xi1 = 2 / ((2 * l - 1) * (2 * l + 3)))
    (exp : xp = l / 2) :
    lam + xp + xi1 * (lam * (xp + 3 / 4) - 3 * (lam + xp) * xp) = lam := by
  subst exp exi1 elam
  grind

/-- For the one-electron level j = l − 1/2, where ⟨L·S⟩ = −(l+1)/2, the expression for ⟨N·J⟩, orbital and spin-dipolar parts together, equals l(l+1). -/
theorem hyperfine_numerator_for_j_eq_l_minus_half (l lam xi1 xm : ℝ) (hl : 0 < l) (hne : (2 * l - 1) * (2 * l + 3) ≠ 0)
    (elam : lam = l * (l + 1)) (exi1 : xi1 = 2 / ((2 * l - 1) * (2 * l + 3)))
    (exm : xm = (-(l + 1)) / 2) :
    lam + xm + xi1 * (lam * (xm + 3 / 4) - 3 * (lam + xm) * xm) = lam := by
  subst exm exi1 elam
  grind

end MagneticHyperfineInteractionOfOneElectron
